import Mathlib

/-!
# Impact ionisation: Shockley and Wolff limits

A carrier in a parabolic band is driven by a uniform field. Its collisions randomise its direction, have an energy-independent mean free path and remove a phonon energy P. At a threshold energy it ionises and restarts at rest. The energy gained over one mean free path along the force is w, and x is the threshold energy divided by w.

In the Shockley limit every collision resets the carrier to zero energy. In units of field force over threshold energy, the ionisation coefficient is then x/(eˣ − 1). Counting collision-free windows, each as long as a run from rest to threshold, gives e⁻ˣ instead.

In the Wolff limit the velocity distribution is nearly isotropic and P is small compared with w. With f₀ the isotropic part at kinetic energy En, the net upward flow in energy is proportional to −En·[(w²/3)·df₀/dEn + P·f₀].
-/

open Real

namespace ImpactIonisationShockleyAndWolffLimits

/-- The Shockley ionisation coefficient divided by the estimate from fixed collision-free windows equals x/(1 − e⁻ˣ). -/
theorem shockley_coefficient_div_window_estimate (x : ℝ) (hx : 0 < x) (hne : exp x - 1 ≠ 0) (hne1 : 1 - exp (-x) ≠ 0) :
    x / (exp x - 1) / exp (-x) = x / (1 - exp (-x)) := by
  simp only [Real.exp_add, Real.exp_sub, Real.exp_neg]
  field_simp

/-- For the distribution f₀ = exp(−3·P·En/w²), the field term and the phonon-loss term of the flow along the energy axis cancel at every positive energy En. -/
theorem wolff_exponential_has_zero_energy_flow (w P En : ℝ) (hw : 0 < w) (hP : 0 < P) (hEn : 0 < En) :
    w ^ 2 / 3 * deriv (fun En ↦ exp ((-3) * P * En / w ^ 2)) En + P * exp ((-3) * P * En / w ^ 2) = 0 := by
  have hder : HasDerivAt (fun En ↦ exp ((-3) * P * En / w ^ 2)) _ En :=
    (((hasDerivAt_id' _).const_mul ((-3) * P)).div_const (w ^ 2)).exp
  rw [hder.deriv]
  field_simp
  ring

end ImpactIonisationShockleyAndWolffLimits
